import Mathlib

/-!
# Melting temperature of amorphous silicon in a three-phase model

Laser-heated silicon is modelled by three bulk phases at fixed pressure: crystal, amorphous solid and liquid. The amorphous solid neither relaxes nor crystallises during heating. Enthalpy and entropy differences are taken as temperature-independent.

Ts is the absolute temperature, Tms the crystal's melting temperature and Ls its molar latent heat. Hs and Ss are the amorphous solid's molar enthalpy and entropy in excess of the crystal's. A prior anneal lowers them by ahs and bss, respectively. Relative to the crystal, the molar Gibbs free energy is Ls − Ts·Ls/Tms for the liquid and Hs − Ts·Ss for the amorphous solid. The amorphous solid's entropy of melting is ΔSla = Ls/Tms − Ss, assumed nonzero, and its melting temperature is Tal = (Ls − Hs)/ΔSla.

If the liquid instead has a constant extra heat capacity ΔCp, its free energy gains the term −ΔCp·φ, where φ = Tms − Ts − Ts·ln(Tms/Ts).
-/

open Real

namespace MeltingTemperatureOfAmorphousSiliconIn

/-- The difference Tms − Tal equals Hs − Tms·Ss, the free energy of the amorphous solid relative to the crystal at Tms, divided by ΔSla. -/
theorem crystal_minus_amorphous_melting_temperature (Ls Tms Hs Ss : ℝ) (hLs : 0 < Ls) (hTms : 0 < Tms) (hHs : 0 < Hs) (hSs : 0 < Ss)
    (hne : Ls / Tms - Ss ≠ 0) :
    Tms - (Ls - Hs) / (Ls / Tms - Ss) = (Hs - Tms * Ss) / (Ls / Tms - Ss) := by
  grind

/-- The function φ = Tms − Ts − Ts·ln(Tms/Ts) in the heat capacity correction has derivative −ln(Tms/Ts) with respect to the temperature Ts. -/
theorem deriv_heat_capacity_correction_function (Tms Ts : ℝ) (hTms : 0 < Tms) (hTs : 0 < Ts) :
    deriv (fun Ts ↦ Tms - Ts - Ts * log (Tms / Ts)) Ts = -log (Tms / Ts) := by
  have hder : HasDerivAt (fun Ts ↦ Tms - Ts - Ts * log (Tms / Ts)) _ Ts :=
    ((hasDerivAt_id' _).const_sub Tms).fun_sub ((hasDerivAt_id' _).fun_mul (((hasDerivAt_const _ Tms).fun_div (hasDerivAt_id' _) (by positivity)).log (by positivity)))
  rw [hder.deriv]
  field_simp
  ring

end MeltingTemperatureOfAmorphousSiliconIn
